import Mathlib

/-!
# Gumbel law for the brightest hot pixel of an image sensor: density and its slope

An irradiated image sensor has N independent pixels. Each is damaged with probability p and then carries an excess dark current that is exponentially distributed with mean a; an undamaged pixel carries no excess. The excess of a pixel thus exceeds a level x ≥ 0 with probability p·exp(−x/a). Let M be the largest excess in the array. The real variable z of the theorems is the dimensionless level z = (x − a·ln(Np))/a, measured in units of a from the level above which one pixel is expected. For large Np, the probability that M ≤ x tends to the Gumbel distribution function G(z) = exp(−exp(−z)), with density g(z) = exp(−z − exp(−z)). The theorems take this limiting form as given and compute the derivatives of G and g with respect to z.
-/

open Real

namespace GumbelLawForTheBrightestHot

/-- At every real z, the derivative of the Gumbel distribution function G(z) = exp(−exp(−z)) is the density g(z) = exp(−z − exp(−z)). -/
theorem gumbel_distribution_deriv_eq_density (z : ℝ) :
    deriv (fun z ↦ exp (-exp (-z))) z = exp ((-z) - exp (-z)) := by
  have hder : HasDerivAt (fun z ↦ exp (-exp (-z))) _ z :=
    (hasDerivAt_id' _).fun_neg.exp.fun_neg.exp
  rw [hder.deriv]
  simp only [Real.exp_add, Real.exp_sub, Real.exp_neg]
  field_simp

/-- At every real z, the derivative of the Gumbel density g(z) = exp(−z − exp(−z)) is (exp(−z) − 1)·g(z). -/
theorem gumbel_density_deriv_eq_factor_mul_density (z : ℝ) :
    deriv (fun z ↦ exp ((-z) - exp (-z))) z = (exp (-z) - 1) * exp ((-z) - exp (-z)) := by
  have hder : HasDerivAt (fun z ↦ exp ((-z) - exp (-z))) _ z :=
    ((hasDerivAt_id' _).fun_neg.fun_sub (hasDerivAt_id' _).fun_neg.exp).exp
  rw [hder.deriv]
  ring

end GumbelLawForTheBrightestHot
